import Mathlib

/-!
# Free energies of uniform and modulated states near a Lifshitz point

Near a Lifshitz point, a scalar or planar-vector order parameter η(z) has the Landau free-energy density rη²/2 + c(η′)²/2 + d(η″)²/2 + uη⁴/4, with d,u>0 and primes denoting z-derivatives. The free energy is its spatial mean; fluctuations are neglected. The theorems write cs for c itself, and g for −c when c<0. The quadratic kernel at wave number q is r+cq²+dq⁴. For c<0, define q₀=√(g/(2d)) and rc=c²/(4d).

FU is the free energy of the uniform state (r<0). FHc and FM are those of the planar helix and the scalar sinusoid (both with wave number q₀, for c<0 and r<rc). Such a helix with squared modulus S has free energy (r−rc)S/2 + uS²/4. Scalar profiles are restricted to a single harmonic, m + A cos(q₀z). With X=m² and Y=A², their free energy is rX/2 + (r−rc)Y/4 + u(X²/4 + 3XY/4 + 3Y²/32).
-/

open Real

namespace FreeEnergiesOfUniformAndModulated

/-- For a negative gradient coefficient c = −g, the quadratic kernel r − gq² + dq⁴ equals r − rc + d(q² − q₀²)², where rc = g²/(4d) and q₀² = g/(2d). -/
theorem kernel_completed_square (q g d r : ℝ) (hq : 0 < q) (hg : 0 < g) (hd : 0 < d) :
    r - g * q ^ 2 + d * q ^ 4 = r - g ^ 2 / (4 * d) + d * (q ^ 2 - g / (2 * d)) ^ 2 := by
  field_simp
  ring

/-- The free energy rη²/2 + uη⁴/4 of a constant profile, evaluated at η² = −r/u, equals FU = −r²/(4u). -/
theorem uniform_state_free_energy (u r FU : ℝ) (hu : 0 < u) (eFU : FU = (-r ^ 2) / (4 * u)) :
    r * ((-r) / u) / 2 + u * ((-r) / u) ^ 2 / 4 = FU := by
  subst eFU
  field_simp
  ring

/-- The free energy of a helix of wave number q₀, evaluated at the squared modulus S = (rc − r)/u, equals −(rc − r)²/(4u). -/
theorem helix_free_energy (u rc r : ℝ) (hu : 0 < u) (hrc : 0 < rc) :
    (r - rc) * ((rc - r) / u) / 2 + u * ((rc - r) / u) ^ 2 / 4 = (-(rc - r) ^ 2) / (4 * u) := by
  field_simp
  ring

/-- With the helix free energy FHc = −(c²/(4d) − r)²/(4u) and the uniform free energy FU = −r²/(4u), the difference FHc − FU equals rc²/(8du) − c⁴/(64d²u). Here c is written cs, and rc² stands for the product r·c². -/
theorem helix_minus_uniform_free_energy (d u r cs FHc FU : ℝ) (hd : 0 < d) (hu : 0 < u)
    (eFHc : FHc = (-(cs ^ 2 / (4 * d) - r) ^ 2) / (4 * u)) (eFU : FU = (-r ^ 2) / (4 * u)) :
    FHc - FU = r * cs ^ 2 / (8 * d * u) - cs ^ 4 / (64 * d ^ 2 * u) := by
  subst eFU eFHc
  ring

/-- The single-harmonic free energy, evaluated at zero mean (X = 0) and squared amplitude Y = 4(rc − r)/(3u), equals FM = −(rc − r)²/(6u). -/
theorem sinusoid_free_energy (u rc r FM : ℝ) (hu : 0 < u) (hrc : 0 < rc) (eFM : FM = (-(rc - r) ^ 2) / (6 * u)) :
    r * 0 / 2 + (r - rc) * (4 * (rc - r) / (3 * u)) / 4 + u * (0 ^ 2 / 4 + 3 * 0 * (4 * (rc - r) / (3 * u)) / 4 + 3 * (4 * (rc - r) / (3 * u)) ^ 2 / 32) = FM := by
  subst eFM
  field_simp
  ring

/-- At the uniform state X = −r/u, Y = 0, the derivative of the single-harmonic free energy with respect to the squared amplitude Y, at fixed X, equals −(2r + rc)/4. -/
theorem free_energy_slope_in_squared_amplitude_at_uniform_state (u rc r : ℝ) (hu : 0 < u) (hrc : 0 < rc) :
    deriv (fun Y ↦ r * ((-r) / u) / 2 + (r - rc) * Y / 4 + u * (((-r) / u) ^ 2 / 4 + 3 * ((-r) / u) * Y / 4 + 3 * Y ^ 2 / 32)) 0 = (-(2 * r + rc)) / 4 := by
  have hder : HasDerivAt (fun Y ↦ r * ((-r) / u) / 2 + (r - rc) * Y / 4 + u * (((-r) / u) ^ 2 / 4 + 3 * ((-r) / u) * Y / 4 + 3 * Y ^ 2 / 32)) _ 0 :=
    ((((hasDerivAt_id' _).const_mul (r - rc)).div_const 4).const_add (r * ((-r) / u) / 2)).fun_add ((((((hasDerivAt_id' _).const_mul (3 * ((-r) / u))).div_const 4).const_add (((-r) / u) ^ 2 / 4)).fun_add ((((hasDerivAt_id' _).fun_pow 2).const_mul 3).div_const 32)).const_mul u)
  rw [hder.deriv]
  field_simp
  ring

/-- For c = −g < 0, the product c·q₀² equals −2g²/(4d), that is, −2 times rc. -/
theorem gradient_coefficient_times_q0_squared (g d : ℝ) (hg : 0 < g) (hd : 0 < d) :
    (-g) * (√(g / (2 * d))) ^ 2 = (-2) * g ^ 2 / (4 * d) := by
  rw [Real.sq_sqrt (by positivity)]
  ring

end FreeEnergiesOfUniformAndModulated
